import Mathlib

/-!
# Energy transfer in two successive head-on collisions: Ne⁺ on oxidised tungsten

A Ne⁺ ion at normal incidence passes the outermost layer of oxidised tungsten without loss, backscatters from a heavier W atom underneath, and hits an outermost W or O atom from below. Both collisions are head-on, elastic, nonrelativistic and binary, with free atoms initially at rest.

The positive masses are ma (ion), mb (first atom struck, W) and mc (outermost atom of another element, O). The ion's initial velocity is v > 0. The theorems take as premises the velocities after the first collision, signed along the incoming direction: vp = v(ma − mb)/(ma + mb) for the ion and w = 2·ma·v/(ma + mb) for the atom. In the second collision, an atom of mass M (mb or mc) correspondingly receives the velocity 2·ma·vp/(ma + M). The symbol gs denotes the energy transfer factor 4·ma·mb/(ma + mb)².
-/

open Real

namespace EnergyTransferInTwoSuccessiveHead

/-- With the velocities vp and w after the first collision, the momentum lost by the ion equals the momentum gained by the struck atom. -/
theorem collision_velocities_conserve_momentum (ma mb v vp w : ℝ) (hma : 0 < ma) (hmb : 0 < mb) (hv : 0 < v)
    (evp : vp = v * (ma - mb) / (ma + mb)) (ew : w = 2 * ma * v / (ma + mb)) :
    ma * (v - vp) = mb * w := by
  subst ew evp
  field_simp
  ring

/-- With the velocities vp and w after the first collision, the kinetic energy lost by the ion equals that gained by the struck atom (both written without the factor 1/2). -/
theorem collision_velocities_conserve_kinetic_energy (ma mb v vp w : ℝ) (hma : 0 < ma) (hmb : 0 < mb) (hv : 0 < v)
    (evp : vp = v * (ma - mb) / (ma + mb)) (ew : w = 2 * ma * v / (ma + mb)) :
    ma * (v ^ 2 - vp ^ 2) = mb * w ^ 2 := by
  subst ew evp
  field_simp
  ring

/-- The recoil velocity of the struck atom is the sum of the ion's signed velocities before and after the first collision. -/
theorem recoil_velocity_eq_sum_of_ion_velocities (ma mb v vp w : ℝ) (hma : 0 < ma) (hmb : 0 < mb) (hv : 0 < v)
    (evp : vp = v * (ma - mb) / (ma + mb)) (ew : w = 2 * ma * v / (ma + mb)) :
    v + vp = w := by
  subst ew evp
  field_simp
  ring

/-- The first atom struck receives the fraction gs of the ion's initial kinetic energy. -/
theorem energy_fraction_transferred_in_first_collision (ma mb v gs w : ℝ) (hma : 0 < ma) (hmb : 0 < mb) (hv : 0 < v)
    (egs : gs = 4 * ma * mb / (ma + mb) ^ 2) (ew : w = 2 * ma * v / (ma + mb)) :
    mb * w ^ 2 / (ma * v ^ 2) = gs := by
  subst ew egs
  field_simp
  ring

/-- After the first collision, the ion keeps the fraction 1 − gs of its initial kinetic energy. -/
theorem energy_fraction_kept_by_ion (ma mb v gs vp : ℝ) (hma : 0 < ma) (hmb : 0 < mb) (hv : 0 < v)
    (egs : gs = 4 * ma * mb / (ma + mb) ^ 2) (evp : vp = v * (ma - mb) / (ma + mb)) :
    vp ^ 2 / v ^ 2 = 1 - gs := by
  subst evp egs
  field_simp
  ring

/-- A second atom of the same mass mb as the first, recoiling with velocity 2·ma·vp/(ma + mb), carries the fraction gs(1 − gs) of the ion's initial kinetic energy. -/
theorem energy_fraction_to_second_atom_of_same_mass (ma mb v gs vp : ℝ) (hma : 0 < ma) (hmb : 0 < mb) (hv : 0 < v)
    (egs : gs = 4 * ma * mb / (ma + mb) ^ 2) (evp : vp = v * (ma - mb) / (ma + mb)) :
    mb * (2 * ma * vp / (ma + mb)) ^ 2 / (ma * v ^ 2) = gs * (1 - gs) := by
  subst evp egs
  field_simp
  ring

/-- A second atom of mass mc, recoiling with velocity 2·ma·vp/(ma + mc), carries a fraction of the ion's initial kinetic energy equal to its own transfer factor 4·ma·mc/(ma + mc)² times 1 − gs. -/
theorem energy_fraction_to_second_atom_of_any_mass (ma mb mc v gs vp : ℝ) (hma : 0 < ma) (hmb : 0 < mb) (hmc : 0 < mc) (hv : 0 < v)
    (egs : gs = 4 * ma * mb / (ma + mb) ^ 2) (evp : vp = v * (ma - mb) / (ma + mb)) :
    mc * (2 * ma * vp / (ma + mc)) ^ 2 / (ma * v ^ 2) = 4 * ma * mc / (ma + mc) ^ 2 * (1 - gs) := by
  subst evp egs
  field_simp
  ring

end EnergyTransferInTwoSuccessiveHead
